import Mathlib

/-!
# The Bethe logarithm as an integral over photon energy: three steps

Nonrelativistic electrons in their ground state Ψ surround a fixed point nucleus of charge Zs (atomic units). The Bethe logarithm can be written as an integral over the photon energy k involving f = Σⱼ wⱼ·k/(Δⱼ + k). Here Δⱼ is the excitation energy of state j, wⱼ = |⟨j|P|Ψ⟩|², and P is the total electron momentum. Dl denotes one positive Δⱼ. The subtracted integrand is f − Σⱼ wⱼ + 2Σⱼ wⱼΔⱼ/(aa² + 2k), where aa > 0 is a freely chosen scale.

The behaviour of f at large k is studied with a radial one-electron trial field. Its radial component at distance r from the nucleus is taken as ur = Zs·h(mu·r), with mu = √(2k) and h(z) = 2[1 − (1 + z)·exp(−z)]/z². The function log is the natural logarithm.
-/

open Real

namespace TheBetheLogarithmAsAnIntegral

/-- For positive k, Dl and aa, the derivative of Dl·log[(2·Dl/aa²)·(k + aa²/2)/(k + Dl)] with respect to the photon energy k is k/(Dl + k) − 1 + 2·Dl/(aa² + 2k). This is one excited state's term in the subtracted integrand, without its weight. -/
theorem antiderivative_of_subtracted_spectral_term (k Dl aa : ℝ) (hk : 0 < k) (hDl : 0 < Dl) (haa : 0 < aa) :
    deriv (fun k ↦ Dl * log (2 * Dl / aa ^ 2 * (k + aa ^ 2 / 2) / (k + Dl))) k = k / (Dl + k) - 1 + 2 * Dl / (aa ^ 2 + 2 * k) := by
  have hder : HasDerivAt (fun k ↦ Dl * log (2 * Dl / aa ^ 2 * (k + aa ^ 2 / 2) / (k + Dl))) _ k :=
    (((((hasDerivAt_id' _).add_const (aa ^ 2 / 2)).const_mul (2 * Dl / aa ^ 2)).fun_div ((hasDerivAt_id' _).add_const Dl) (by positivity)).log (by positivity)).const_mul Dl
  rw [hder.deriv]
  field_simp
  ring

/-- For positive photon energy k and excitation energy Dl, the factor k/(Dl + k) in f equals 1 − Dl/k plus the exact remainder Dl²/(k·(Dl + k)). -/
theorem spectral_factor_large_k_terms_with_exact_remainder (k Dl : ℝ) (hk : 0 < k) (hDl : 0 < Dl) :
    k / (Dl + k) = 1 - Dl / k + Dl ^ 2 / (k * (Dl + k)) := by
  field_simp
  ring

/-- For positive r, mu and Zs, the radial component ur = Zs·h(mu·r) of the trial field equals −Zs times the derivative with respect to r of (1 − exp(−mu·r))/((mu²/2)·r). -/
theorem trial_field_as_radial_derivative (r mu Zs ur : ℝ) (hr : 0 < r) (hmu : 0 < mu) (hZs : 0 < Zs)
    (eur : ur = Zs * (2 * (1 - (1 + mu * r) * exp (-(mu * r))) / (mu * r) ^ 2)) :
    ur = (-Zs) * deriv (fun r ↦ (1 - exp ((-mu) * r)) / (mu ^ 2 / 2 * r)) r := by
  subst eur
  have hder : HasDerivAt (fun r ↦ (1 - exp ((-mu) * r)) / (mu ^ 2 / 2 * r)) _ r :=
    (((hasDerivAt_id' _).const_mul (-mu)).exp.const_sub 1).fun_div ((hasDerivAt_id' _).const_mul (mu ^ 2 / 2)) (by positivity)
  rw [hder.deriv]
  field_simp
  ring

end TheBetheLogarithmAsAnIntegral
